import Mathlib

/-!
# Sensitivity of the Fowler–Nordheim current ratio to the oxide voltage and its fraction

Electrons tunnel through a uniform, uncharged oxide of thickness d1 carrying a voltage drop of magnitude V1. For a triangular barrier and a large tunnelling exponent, the current density is approximately J = A·F²·exp(−B0/F), the Fowler–Nordheim law, with field F = V1/d1 and constant A. The constant field B0 = 4√(2m)·Φ^(3/2)/(3ħq) depends on the barrier height Φ, tunnelling mass m and elementary charge q.

Taking this law as a premise at both drops, the ratio of the currents at full and half drop, the selectivity, is S = 4·exp(B0·d1/V1). If the smaller drop is the fraction r1 of V1, the ratio is J(V1)/J(r1·V1) = exp(b·(1/r1 − 1))/r1², where b = B0·d1/V1 is the tunnelling exponent at the full drop. The theorems differentiate the natural logarithms (log) of these two expressions.
-/

open Real

namespace SensitivityOfTheFowlerNordheimCurrent

/-- For positive B0, V1 and d1, the logarithmic derivative of the selectivity S = 4·exp(B0·d1/V1) with respect to the full drop, V1·∂(ln S)/∂V1 at fixed B0 and d1, equals −B0·d1/V1. -/
theorem log_selectivity_derivative_wrt_log_voltage (B0 V1 d1 : ℝ) (hB0 : 0 < B0) (hV1 : 0 < V1) (hd1 : 0 < d1) :
    V1 * deriv (fun V1 ↦ log (4 * exp (B0 * d1 / V1))) V1 = (-B0) * d1 / V1 := by
  have hder : HasDerivAt (fun V1 ↦ log (4 * exp (B0 * d1 / V1))) _ V1 :=
    (((hasDerivAt_const _ (B0 * d1)).fun_div (hasDerivAt_id' _) (by positivity)).exp.const_mul 4).log (by positivity)
  rw [hder.deriv]
  field_simp
  ring

/-- For positive b and r1, the logarithm of the current ratio, −2·ln r1 + b·(1/r1 − 1), has the derivative −2/r1 − b/r1² with respect to the drop fraction r1 at fixed b. -/
theorem log_current_ratio_derivative_wrt_drop_fraction (b r1 : ℝ) (hb : 0 < b) (hr1 : 0 < r1) :
    deriv (fun r1 ↦ (-2) * log r1 + b * (1 / r1 - 1)) r1 = (-2) / r1 - b / r1 ^ 2 := by
  have hder : HasDerivAt (fun r1 ↦ (-2) * log r1 + b * (1 / r1 - 1)) _ r1 :=
    (((hasDerivAt_id' _).log (by positivity)).const_mul (-2)).fun_add ((((hasDerivAt_const _ 1).fun_div (hasDerivAt_id' _) (by positivity)).sub_const 1).const_mul b)
  rw [hder.deriv]
  ring

end SensitivityOfTheFowlerNordheimCurrent
